import Mathlib

/-!
# Mulliken occupation of one of two overlapping sites in DFT+U

Two overlapping atomic sites, A and B, carry real, linearly independent localized functions. One electron occupies the normalized orbital ψ = (u + e·w)/√Nt, where u and w are normalized combinations of the functions of A and of B, respectively. Here t = ⟨u|w⟩ > 0 is their overlap, e is a real mixing coefficient, and Nt = 1 + 2·e·t + e² is the squared norm of u + e·w.

The Mulliken definition shares the electron between the sites using dual functions built from the inverse of the full overlap matrix. It gives site A the occupation qt = (1 + e·t)/Nt, an expression the theorems take as given. The symbol rt stands for √(1 − t²), and qmax is the Mulliken occupation of A at e = −t/(1 + rt). Derivatives are with respect to e at fixed t. All denominators are assumed nonzero.
-/

open Real

namespace MullikenOccupationOfOneOfTwo

/-- The Mulliken occupation of site A, (1 + e·t)/Nt, equals 1/2 + (1 − e²)/(2·Nt). -/
theorem mulliken_occupation_eq_half_plus_deviation (e t Nt qt : ℝ) (ht : 0 < t) (hne : Nt ≠ 0) (hne1 : 2 * Nt ≠ 0)
    (eNt : Nt = 1 + 2 * e * t + e ^ 2) (eqt : qt = (1 + e * t) / Nt) :
    qt = 1 / 2 + (1 - e ^ 2) / (2 * Nt) := by
  subst eqt eNt
  grind

/-- At fixed overlap t, the derivative of the Mulliken occupation of site A with respect to the mixing coefficient e is −(t·e² + 2·e + t)/Nt². -/
theorem deriv_mulliken_occupation_wrt_mixing (e t Nt : ℝ) (ht : 0 < t) (hne : 1 + 2 * e * t + e ^ 2 ≠ 0) (hne1 : Nt ^ 2 ≠ 0)
    (eNt : Nt = 1 + 2 * e * t + e ^ 2) :
    deriv (fun e ↦ (1 + e * t) / (1 + 2 * e * t + e ^ 2)) e = (-(t * e ^ 2 + 2 * e + t)) / Nt ^ 2 := by
  subst eNt
  have hder : HasDerivAt (fun e ↦ (1 + e * t) / (1 + 2 * e * t + e ^ 2)) _ e :=
    (((hasDerivAt_id' _).mul_const t).const_add 1).fun_div (((((hasDerivAt_id' _).const_mul 2).mul_const t).const_add 1).fun_add ((hasDerivAt_id' _).fun_pow 2)) hne
  rw [hder.deriv]
  ring

/-- At the mixing coefficient e = −t/(1 + rt), where rt = √(1 − t²), the Mulliken occupation of site A equals 1/2 + 1/(2·rt). -/
theorem mulliken_occupation_at_special_mixing (t rt qmax : ℝ) (ht : 0 < t)
    (hne : 1 + 2 * ((-t) / (1 + rt)) * t + ((-t) / (1 + rt)) ^ 2 ≠ 0) (hne1 : 1 + rt ≠ 0)
    (hne2 : 2 * rt ≠ 0) (ert : rt = √(1 - t ^ 2))
    (eqmax : qmax = (1 + (-t) / (1 + rt) * t) / (1 + 2 * ((-t) / (1 + rt)) * t + ((-t) / (1 + rt)) ^ 2)) :
    qmax = 1 / 2 + 1 / (2 * rt) := by
  subst eqmax ert
  grind

end MullikenOccupationOfOneOfTwo
